import Mathlib

/-!
# Consumption of silicon nitride by HF beneath a growing fluorosilicate layer

HF, with NH₃ in surplus, turns a planar Si₃N₄ film into a uniform layer of (NH₄)₂SiF₆, which stays on the film. Further HF diffuses through this salt with diffusivity D and reacts at the nitride. The HF profile is taken as steady at each instant, and HF left dissolved in new salt is neglected. C and ci are the numbers of dissolved HF molecules per volume of salt at its outer surface and at the nitride, and L is the salt thickness. The reaction consumes k·ci HF molecules per area and time. W is the film volume per Si₃N₄ formula unit, n the number of HF molecules consumed per formula unit, and a the salt thickness formed per thickness of nitride consumed. X is the thickness of nitride consumed by time t, starting from a bare film at t = 0. All parameters are constant.
-/

open Real

namespace ConsumptionOfSiliconNitrideByHf

/-- With the interface concentration ci = C/(1 + kL/D), the diffusive HF flux through the salt equals the rate per area at which the reaction consumes HF. -/
theorem diffusive_flux_eq_interface_consumption (L C D k ci : ℝ) (hL : 0 < L) (hC : 0 < C) (hD : 0 < D) (hk : 0 < k)
    (eci : ci = C / (1 + k * L / D)) :
    D * (C - ci) / L = k * ci := by
  subst eci
  field_simp
  ring

/-- At any time t > 0, the time derivative of the explicit formula for the consumed thickness is WC/n divided by the sum of the reaction resistance 1/k and the layer resistance aX/D. -/
theorem consumed_thickness_satisfies_growth_law (t C D k W n a X : ℝ) (ht : 0 < t) (hC : 0 < C) (hD : 0 < D) (hk : 0 < k) (hW : 0 < W)
    (hn : 0 < n) (ha : 0 < a) (hne : n * (1 / k + a * X / D) ≠ 0)
    (eX : X = D / (a * k) * (√(1 + 2 * a * k ^ 2 * W * C * t / (n * D)) - 1)) :
    deriv (fun t ↦ D / (a * k) * (√(1 + 2 * a * k ^ 2 * W * C * t / (n * D)) - 1)) t = W * C / (n * (1 / k + a * X / D)) := by
  subst eX
  have hder : HasDerivAt (fun t ↦ D / (a * k) * (√(1 + 2 * a * k ^ 2 * W * C * t / (n * D)) - 1)) _ t :=
    ((((((hasDerivAt_id' _).const_mul (2 * a * k ^ 2 * W * C)).div_const (n * D)).const_add 1).sqrt (by positivity)).sub_const 1).const_mul (D / (a * k))
  rw [hder.deriv]
  grind

/-- At t = 0, the time derivative of the explicit formula for the consumed thickness is kWC/n. -/
theorem initial_consumption_rate (C D k W n a : ℝ) (hC : 0 < C) (hD : 0 < D) (hk : 0 < k) (hW : 0 < W) (hn : 0 < n)
    (ha : 0 < a) :
    deriv (fun t ↦ D / (a * k) * (√(1 + 2 * a * k ^ 2 * W * C * t / (n * D)) - 1)) 0 = k * W * C / n := by
  have hder : HasDerivAt (fun t ↦ D / (a * k) * (√(1 + 2 * a * k ^ 2 * W * C * t / (n * D)) - 1)) _ 0 :=
    ((((((hasDerivAt_id' _).const_mul (2 * a * k ^ 2 * W * C)).div_const (n * D)).const_add 1).sqrt (by positivity)).sub_const 1).const_mul (D / (a * k))
  rw [hder.deriv]
  grind

end ConsumptionOfSiliconNitrideByHf
